import Mathlib

/-!
# Condensation threshold of ammonium halides

Solid NH₄X (X a halogen), a pure bulk phase, dissociates into NH₃ and HX in an ideal gas mixture. Hs and Ss are the positive, temperature-independent standard molar enthalpy and entropy of dissociation; Rs is the gas constant. The condensation threshold is taken as Tc = Hs/(Ss − Rs·ln Q), where Q = p(NH₃)·p(HX)/p₀², with partial pressures p and standard pressure p₀.

Where Q = q1·q2, q1 = p(NH₃)/p₀ and q2 = p(HX)/p₀. Where Q = q1·q2², q1 is the product of the two mole fractions and q2 is total pressure over p₀. Elsewhere q1 = Q.

u and v are the amounts of NH₃ and HX left as salt forms. A constant heat-capacity change ΔCp adds ΔCp·g to the standard Gibbs energy of dissociation, with g = Ts − Tq − Ts·ln(Ts/Tq), temperature Ts and reference temperature Tq.
-/

open Real

namespace CondensationThresholdOfAmmoniumHalides

/-- At fixed ammonia pressure, the derivative of the threshold Tc with respect to the logarithm of the HX pressure, written q2·∂Tc/∂q2, equals Rs·Tc²/Hs. -/
theorem threshold_sensitivity_to_log_halide_pressure (Hs Ss Rs q1 q2 : ℝ) (hHs : 0 < Hs) (hSs : 0 < Ss) (hRs : 0 < Rs) (hq1 : 0 < q1)
    (hq2 : 0 < q2) (hne : Ss - Rs * log (q1 * q2) ≠ 0) :
    q2 * deriv (fun q2 ↦ Hs / (Ss - Rs * log (q1 * q2))) q2 = Rs * (Hs / (Ss - Rs * log (q1 * q2))) ^ 2 / Hs := by
  have hder : HasDerivAt (fun q2 ↦ Hs / (Ss - Rs * log (q1 * q2))) _ q2 :=
    (hasDerivAt_const _ Hs).fun_div (((((hasDerivAt_id' _).const_mul q1).log (by positivity)).const_mul Rs).const_sub Ss) hne
  rw [hder.deriv]
  field_simp
  ring

/-- At fixed gas composition, the derivative of the threshold Tc with respect to the logarithm of the total pressure, written q2·∂Tc/∂q2, equals 2·Rs·Tc²/Hs. -/
theorem threshold_sensitivity_to_log_total_pressure (Hs Ss Rs q1 q2 : ℝ) (hHs : 0 < Hs) (hSs : 0 < Ss) (hRs : 0 < Rs) (hq1 : 0 < q1)
    (hq2 : 0 < q2) (hne : Ss - Rs * log (q1 * q2 ^ 2) ≠ 0) :
    q2 * deriv (fun q2 ↦ Hs / (Ss - Rs * log (q1 * q2 ^ 2))) q2 = 2 * Rs * (Hs / (Ss - Rs * log (q1 * q2 ^ 2))) ^ 2 / Hs := by
  have hder : HasDerivAt (fun q2 ↦ Hs / (Ss - Rs * log (q1 * q2 ^ 2))) _ q2 :=
    (hasDerivAt_const _ Hs).fun_div ((((((hasDerivAt_id' _).fun_pow 2).const_mul q1).log (by positivity)).const_mul Rs).const_sub Ss) hne
  rw [hder.deriv]
  field_simp
  ring

/-- At fixed Q and dissociation entropy, the derivative of the threshold Tc with respect to the dissociation enthalpy Hs equals Tc/Hs. -/
theorem threshold_sensitivity_to_dissociation_enthalpy (Hs Ss Rs q1 : ℝ) (hHs : 0 < Hs) (hSs : 0 < Ss) (hRs : 0 < Rs) (hq1 : 0 < q1)
    (hne : Ss - Rs * log q1 ≠ 0) :
    deriv (fun Hs ↦ Hs / (Ss - Rs * log q1)) Hs = Hs / (Ss - Rs * log q1) / Hs := by
  have hder : HasDerivAt (fun Hs ↦ Hs / (Ss - Rs * log q1)) _ Hs :=
    (hasDerivAt_id' _).div_const (Ss - Rs * log q1)
  rw [hder.deriv]
  field_simp

/-- At fixed Q and dissociation enthalpy, the derivative of the threshold Tc with respect to the dissociation entropy Ss equals −Tc²/Hs. -/
theorem threshold_sensitivity_to_dissociation_entropy (Hs Ss Rs q1 : ℝ) (hHs : 0 < Hs) (hSs : 0 < Ss) (hRs : 0 < Rs) (hq1 : 0 < q1)
    (hne : Ss - Rs * log q1 ≠ 0) :
    deriv (fun Ss ↦ Hs / (Ss - Rs * log q1)) Ss = (-(Hs / (Ss - Rs * log q1)) ^ 2) / Hs := by
  have hder : HasDerivAt (fun Ss ↦ Hs / (Ss - Rs * log q1)) _ Ss :=
    (hasDerivAt_const _ Hs).fun_div ((hasDerivAt_id' _).sub_const (Rs * log q1)) hne
  rw [hder.deriv]
  field_simp
  ring

/-- For positive remaining amounts u of NH₃ and v of HX, the difference between 1/u + 1/v and 4/(u + v) equals (u − v)²/(u·v·(u + v)). -/
theorem reciprocal_gas_amounts_identity (u v : ℝ) (hu : 0 < u) (hv : 0 < v) :
    1 / u + 1 / v - 4 / (u + v) = (u - v) ^ 2 / (u * v * (u + v)) := by
  field_simp
  ring

/-- The factor g that multiplies ΔCp in the standard Gibbs energy of dissociation has the derivative −ln(Ts/Tq) with respect to the temperature Ts. -/
theorem heat_capacity_factor_temperature_derivative (Ts Tq : ℝ) (hTs : 0 < Ts) (hTq : 0 < Tq) :
    deriv (fun Ts ↦ Ts - Tq - Ts * log (Ts / Tq)) Ts = -log (Ts / Tq) := by
  have hder : HasDerivAt (fun Ts ↦ Ts - Tq - Ts * log (Ts / Tq)) _ Ts :=
    ((hasDerivAt_id' _).sub_const Tq).fun_sub ((hasDerivAt_id' _).fun_mul (((hasDerivAt_id' _).div_const Tq).log (by positivity)))
  rw [hder.deriv]
  field_simp
  ring

end CondensationThresholdOfAmmoniumHalides
